import Mathlib

/-!
# Spherical cavity with a flat circular mouth: geometry and fate of entering molecules

A plane cuts a cap off a sphere of radius R. The flat disc left in its place is the mouth of a cavity, and the remaining spherical surface is its wall. Molecules enter uniformly over the mouth with a cosine distribution of directions and fly without collisions. At each impact on the wall a molecule sticks with probability s; otherwise it is re-emitted with a cosine distribution.

The symbol f is the removed fraction of the sphere's surface area. The angle β at the sphere's centre between the cap's axis and its rim has cos β = 1 − 2f. The mouth has radius a = R sin β, and the wall point opposite the mouth lies on the axis at distance H = 2R(1 − f) from the disc. In units of R², a² is 4f(1 − f) and H² is 4(1 − f)².
-/

open Real

namespace SphericalCavityWithAFlatCircular

/-- The squared ratio of mouth radius to sphere radius, written as 1 − cos²β with cos β = 1 − 2f, equals 4f(1 − f). -/
theorem mouth_radius_sq_eq_of_area_fraction (f : ℝ) (hf : 0 < f) :
    1 - (1 - 2 * f) ^ 2 = 4 * f * (1 - f) := by
  ring

/-- The ratio a²/(a² + H²), formed from the mouth radius a and the distance H between the mouth and the wall point opposite it, equals the removed area fraction f. -/
theorem axial_disc_ratio_eq_area_fraction (f : ℝ) (hf : 0 < f) (hne : 4 * f * (1 - f) + 4 * (1 - f) ^ 2 ≠ 0) :
    4 * f * (1 - f) / (4 * f * (1 - f) + 4 * (1 - f) ^ 2) = f := by
  grind

/-- The probability s/(f + s(1 − f)) that an entering molecule finally sticks and the probability (1 − s)f/(f + s(1 − f)) that it escapes add up to 1. -/
theorem deposition_add_escape_eq_one (s f : ℝ) (hs : 0 < s) (hf : 0 < f) (hne : f + s * (1 - f) ≠ 0) :
    s / (f + s * (1 - f)) + (1 - s) * f / (f + s * (1 - f)) = 1 := by
  field_simp
  ring

end SphericalCavityWithAFlatCircular
